import Mathlib

/-!
# Effective oxygen segregation in a rotating Czochralski silicon crystal

A silicon crystal grows steadily at speed vs from an equally dense melt, across a flat interface in local equilibrium. Cs is the crystal's oxygen concentration, and ks is the equilibrium segregation coefficient (crystal over interface melt concentration). Oxygen has diffusivity Ds in the melt and does not diffuse in the crystal. z is the distance from the interface into the melt.

In a stagnant layer of thickness ds, oxygen moves by diffusion and growth drift, with profile C(z) = Cs + (Cs/ks − Cs)·exp(−vs·z/Ds). Beyond it the melt is mixed, with concentration C(ds). The effective segregation coefficient is k_eff = Cs/C(ds), and Pe = vs·ds/Ds is the dimensionless layer thickness.

Rotation sets ds by drawing melt toward the interface at speed Bs·z². Without growth drift, the concentration gradient G in this flow obeys Ds·dG/dz = −Bs·z²·G. All parameters are positive.
-/

open Real

namespace EffectiveOxygenSegregationInARotating

/-- For z > 0, the profile C satisfies Ds·dC/dz + vs·C = vs·Cs: the oxygen flux by diffusion and drift in the layer equals the flux carried into the crystal. -/
theorem layer_profile_satisfies_oxygen_flux_balance (z ks vs Ds Cs : ℝ) (hz : 0 < z) (hks : 0 < ks) (hvs : 0 < vs) (hDs : 0 < Ds)
    (hCs : 0 < Cs) :
    Ds * deriv (fun z ↦ Cs + (Cs / ks - Cs) * exp ((-vs) * z / Ds)) z + vs * (Cs + (Cs / ks - Cs) * exp ((-vs) * z / Ds)) = vs * Cs := by
  have hder : HasDerivAt (fun z ↦ Cs + (Cs / ks - Cs) * exp ((-vs) * z / Ds)) _ z :=
    ((((hasDerivAt_id' _).const_mul (-vs)).div_const Ds).exp.const_mul (Cs / ks - Cs)).const_add Cs
  rw [hder.deriv]
  field_simp
  ring

/-- At the interface z = 0, the profile C takes the value Cs/ks. -/
theorem layer_profile_at_interface_is_equilibrium_value (ks vs Ds Cs : ℝ) (hks : 0 < ks) (hvs : 0 < vs) (hDs : 0 < Ds) (hCs : 0 < Cs) :
    Cs + (Cs / ks - Cs) * exp ((-vs) * 0 / Ds) = Cs / ks := by
  norm_num

/-- The ratio k_eff = Cs/C(ds) equals ks/[ks + (1 − ks)·exp(−vs·ds/Ds)], provided both denominators are nonzero. -/
theorem effective_segregation_coefficient_formula (ks vs Ds ds Cs : ℝ) (hks : 0 < ks) (hvs : 0 < vs) (hDs : 0 < Ds) (hds : 0 < ds)
    (hCs : 0 < Cs) (hne : Cs + (Cs / ks - Cs) * exp ((-vs) * ds / Ds) ≠ 0)
    (hne1 : ks + (1 - ks) * exp ((-vs) * ds / Ds) ≠ 0) :
    Cs / (Cs + (Cs / ks - Cs) * exp ((-vs) * ds / Ds)) = ks / (ks + (1 - ks) * exp ((-vs) * ds / Ds)) := by
  field_simp

/-- The expression [ks + (1 − ks)·exp(−Pe)]/ks for 1/k_eff equals the mean of 1/ks and 1 with the weights exp(−Pe) and 1 − exp(−Pe), respectively. -/
theorem reciprocal_effective_coefficient_is_weighted_mean (ks Pe : ℝ) (hks : 0 < ks) (hPe : 0 < Pe) :
    (ks + (1 - ks) * exp (-Pe)) / ks = exp (-Pe) / ks + (1 - exp (-Pe)) := by
  field_simp
  ring

/-- The derivative of k_eff = ks/[ks + (1 − ks)·exp(−Pe)] with respect to Pe is ks·(1 − ks)·exp(−Pe)/[ks + (1 − ks)·exp(−Pe)]², where the denominator is nonzero. -/
theorem effective_coefficient_derivative_in_dimensionless_thickness (ks Pe : ℝ) (hks : 0 < ks) (hPe : 0 < Pe) (hne : ks + (1 - ks) * exp (-Pe) ≠ 0)
    (hne1 : (ks + (1 - ks) * exp (-Pe)) ^ 2 ≠ 0) :
    deriv (fun Pe ↦ ks / (ks + (1 - ks) * exp (-Pe))) Pe = ks * (1 - ks) * exp (-Pe) / (ks + (1 - ks) * exp (-Pe)) ^ 2 := by
  have hder : HasDerivAt (fun Pe ↦ ks / (ks + (1 - ks) * exp (-Pe))) _ Pe :=
    (hasDerivAt_const _ ks).fun_div (((hasDerivAt_id' _).fun_neg.exp.const_mul (1 - ks)).const_add ks) hne
  rw [hder.deriv]
  ring

/-- For z > 0, the gradient profile G(z) = exp(−Bs·z³/(3·Ds)) satisfies Ds·dG/dz = −Bs·z²·G, the steady transport equation in the flow driven by rotation. -/
theorem gradient_profile_solves_rotation_flow_transport (z Ds Bs : ℝ) (hz : 0 < z) (hDs : 0 < Ds) (hBs : 0 < Bs) :
    Ds * deriv (fun z ↦ exp ((-Bs) * z ^ 3 / (3 * Ds))) z = (-Bs) * z ^ 2 * exp ((-Bs) * z ^ 3 / (3 * Ds)) := by
  have hder : HasDerivAt (fun z ↦ exp ((-Bs) * z ^ 3 / (3 * Ds))) _ z :=
    ((((hasDerivAt_id' _).fun_pow 3).const_mul (-Bs)).div_const (3 * Ds)).exp
  rw [hder.deriv]
  field_simp
  ring

/-- The relative gap ks/k_eff − 1 between the equilibrium and effective segregation coefficients equals −(1 − ks)·(1 − exp(−Pe)), provided k_eff = ks/[ks + (1 − ks)·exp(−Pe)] and its denominator are nonzero. -/
theorem relative_gap_from_effective_to_equilibrium_coefficient (ks Pe : ℝ) (hks : 0 < ks) (hPe : 0 < Pe) (hne : ks / (ks + (1 - ks) * exp (-Pe)) ≠ 0)
    (hne1 : ks + (1 - ks) * exp (-Pe) ≠ 0) :
    ks / (ks / (ks + (1 - ks) * exp (-Pe))) - 1 = (-(1 - ks)) * (1 - exp (-Pe)) := by
  field_simp
  ring

end EffectiveOxygenSegregationInARotating
